import Mathlib

/-!
# Composite fermions: Jain filling factors and a relation among three resistance minima

A spin-polarised two-dimensional electron gas of fixed areal density ρ lies in a perpendicular field B. The symbol bs is the density expressed in tesla, ρh/e, so the filling factor is bs/B. Each electron is bound to 2·pp flux quanta, and in the mean-field approximation these composite fermions feel the effective field B* = B − 2·pp·bs. Resistance minima are assumed to occur where a whole number nn of their Landau levels (Λ levels) is filled, so B = 2·pp·bs ± bs/nn, with + for B* parallel to B and − for antiparallel. The theorems treat pp and nn as positive reals.

Replacing 2·pp by a real flux number qs puts a minimum at B = bs·(qs + u), where u = ±1/nn. The symbols u1, u2, u3 are the values of u for three minima with signed level numbers −2, −3, +2.
-/

open Real

namespace CompositeFermionsJainFillingFactorsAnd

/-- At the field B = 2·pp·bs + bs/nn, where nn Λ levels are filled and the effective field is parallel to B, the filling factor bs/B equals nn/(2·pp·nn + 1). -/
theorem jain_filling_factor_parallel_field (bs pp nn : ℝ) (hbs : 0 < bs) (hpp : 0 < pp) (hnn : 0 < nn) :
    bs / (2 * pp * bs + bs / nn) = nn / (2 * pp * nn + 1) := by
  field_simp

/-- At the field B = 2·pp·bs − bs/nn, where nn Λ levels are filled and the effective field is antiparallel to B, the filling factor bs/B equals nn/(2·pp·nn − 1), provided both denominators are nonzero. -/
theorem jain_filling_factor_antiparallel_field (bs pp nn : ℝ) (hbs : 0 < bs) (hpp : 0 < pp) (hnn : 0 < nn)
    (hne : 2 * pp * bs - bs / nn ≠ 0) (hne1 : 2 * pp * nn - 1 ≠ 0) :
    bs / (2 * pp * bs - bs / nn) = nn / (2 * pp * nn - 1) := by
  field_simp

/-- For u1 = −1/2, u2 = −1/3 and u3 = 1/2, the corresponding model fields B₁, B₂, B₃, given by bs·(qs + u), satisfy 5B₁ − 6B₂ = −B₃ for any positive flux number qs and density parameter bs. -/
theorem linear_relation_among_three_minimum_fields (qs bs u1 u2 u3 : ℝ) (hqs : 0 < qs) (hbs : 0 < bs) (eu1 : u1 = (-1) / 2)
    (eu2 : u2 = (-1) / 3) (eu3 : u3 = 1 / 2) :
    5 * bs * (qs + u1) - 6 * bs * (qs + u2) = (-bs) * (qs + u3) := by
  subst eu3 eu2 eu1
  ring

end CompositeFermionsJainFillingFactorsAnd
